import Mathlib

/-!
# Steady cycle of thermal atomic layer etching with logarithmic fluorination and capped removal

In this model an Al₂O₃ surface is exposed alternately to HF pulses of duration tp and to a precursor that removes the fluoride up to a maximum thickness r. Under HF the fluoride thickness x, residue included, grows as dx/dt = (Ls/Ts)·exp(−x/Ls), where Ls is a constant length and Ts a constant time, both positive. Set taus = tp/Ts and rhos = r/Ls.

In the variable u = exp(x/Ls), an HF pulse adds taus, and removing the full thickness r multiplies by exp(−rhos). One pulse on bare oxide grows the fluoride thickness Ls·log(1 + tp/Ts). A steady cycle leaves the residue it found. For taus ≥ exp(rhos) − 1 it removes r, and its residue has u equal to w = taus/(exp(rhos) − 1). For shorter pulses it removes the whole layer grown on bare oxide.
-/

open Real

namespace SteadyCycleOfThermalAtomicLayer

/-- The value w = taus/(exp(rhos) − 1) is unchanged by the map u ↦ exp(−rhos)·(u + taus), which describes an HF pulse followed by removal of the full thickness r. -/
theorem steady_candidate_is_fixed_point_of_linear_cycle_map (rhos taus : ℝ) (hrhos : 0 < rhos) (htaus : 0 < taus) (hne : exp rhos - 1 ≠ 0) :
    exp (-rhos) * (taus / (exp rhos - 1) + taus) = taus / (exp rhos - 1) := by
  simp only [Real.exp_add, Real.exp_sub, Real.exp_neg]
  field_simp
  ring

/-- Adding the increment taus of one HF pulse to w = taus/(exp(rhos) − 1) gives taus/(1 − exp(−rhos)) as the value of u before removal. -/
theorem steady_candidate_after_hf_pulse (rhos taus : ℝ) (hrhos : 0 < rhos) (htaus : 0 < taus) (hne : exp rhos - 1 ≠ 0)
    (hne1 : 1 - exp (-rhos) ≠ 0) :
    taus / (exp rhos - 1) + taus = taus / (1 - exp (-rhos)) := by
  simp only [Real.exp_add, Real.exp_sub, Real.exp_neg]
  field_simp
  ring

/-- The fluoride thickness Ls·log(1 + tp/Ts) grown by one HF pulse on bare oxide has the derivative Ls/(Ts + tp) with respect to the pulse duration tp. -/
theorem deriv_single_pulse_thickness_wrt_pulse_duration (Ls Ts tp : ℝ) (hLs : 0 < Ls) (hTs : 0 < Ts) (htp : 0 < tp) :
    deriv (fun tp ↦ Ls * log (1 + tp / Ts)) tp = Ls / (Ts + tp) := by
  have hder : HasDerivAt (fun tp ↦ Ls * log (1 + tp / Ts)) _ tp :=
    ((((hasDerivAt_id' _).div_const Ts).const_add 1).log (by positivity)).const_mul Ls
  rw [hder.deriv]
  field_simp

end SteadyCycleOfThermalAtomicLayer
